import Mathlib

/-!
# Thermodynamics of an etch reaction: derivatives with respect to extent and temperature

A pure solid S of negligible volume is etched by S + a X → b Y, where X and Y are ideal gases. In a closed vessel of volume vol at fixed temperature T, th = RT and q is the standard pressure p°. At extent of reaction xi, the amounts of S, X and Y are nS0 − xi, n0 − a·xi and ny0 + b·xi. A partial pressure is amount·th/vol. muS is the solid's chemical potential, and muY is the standard chemical potential of Y.

The reaction Gibbs energy Δ_rG vanishes at the product pressure p_Y* = p°(p_X/p°)^(a/b) exp[−ΔG°/(bRT)]. In the last theorem x is the temperature, Rs the gas constant, Hs and Ss the standard reaction enthalpy and entropy at the reference temperature x0, and Cs the standard reaction heat capacity, taken as constant.
-/

open Real

namespace ThermodynamicsOfAnEtchReactionDerivatives

/-- The solid's contribution n_S·μ_S to the Helmholtz energy has the derivative −μ_S with respect to the extent of reaction. -/
theorem solid_helmholtz_term_deriv_extent (xi nS0 muS : ℝ) (hxi : 0 < xi) (hnS0 : 0 < nS0) :
    deriv (fun xi ↦ (nS0 - xi) * muS) xi = -muS := by
  have hder : HasDerivAt (fun xi ↦ (nS0 - xi) * muS) _ xi :=
    ((hasDerivAt_id' _).const_sub nS0).mul_const muS
  rw [hder.deriv]
  ring

/-- At fixed temperature and volume, the product's contribution n_Y(μ_Y − RT) to the Helmholtz energy has the derivative b·μ_Y with respect to the extent of reaction, where μ_Y = μ_Y° + RT ln(p_Y/p°). -/
theorem product_helmholtz_term_deriv_extent (th q vol b xi ny0 muY : ℝ) (hth : 0 < th) (hq : 0 < q) (hvol : 0 < vol) (hb : 0 < b)
    (hxi : 0 < xi) (hny0 : 0 < ny0) :
    deriv (fun xi ↦ (ny0 + b * xi) * (muY + th * log ((ny0 + b * xi) * th / (vol * q)) - th)) xi = b * (muY + th * log ((ny0 + b * xi) * th / (vol * q))) := by
  have hder : HasDerivAt (fun xi ↦ (ny0 + b * xi) * (muY + th * log ((ny0 + b * xi) * th / (vol * q)) - th)) _ xi :=
    (((hasDerivAt_id' _).const_mul b).const_add ny0).fun_mul (((((((((hasDerivAt_id' _).const_mul b).const_add ny0).mul_const th).div_const (vol * q)).log (by positivity)).const_mul th).const_add muY).sub_const th)
  rw [hder.deriv]
  field_simp
  ring

/-- At fixed temperature and volume, the pressure-dependent part RT[b ln(p_Y/p°) − a ln(p_X/p°)] of Δ_rG has the derivative RT(a²/n_X + b²/n_Y) with respect to the extent of reaction, where n_X ≠ 0 and n_Y > 0 are the current amounts of the gases. -/
theorem reaction_gibbs_pressure_term_deriv_extent (th q vol a b xi ny0 n0 : ℝ) (hth : 0 < th) (hq : 0 < q) (hvol : 0 < vol) (ha : 0 < a)
    (hb : 0 < b) (hxi : 0 < xi) (hny0 : 0 < ny0) (hn0 : 0 < n0) (hne : n0 - a * xi ≠ 0) :
    deriv (fun xi ↦ th * (b * log ((ny0 + b * xi) * th / (vol * q)) - a * log ((n0 - a * xi) * th / (vol * q)))) xi = th * (a ^ 2 / (n0 - a * xi) + b ^ 2 / (ny0 + b * xi)) := by
  have hder : HasDerivAt (fun xi ↦ th * (b * log ((ny0 + b * xi) * th / (vol * q)) - a * log ((n0 - a * xi) * th / (vol * q)))) _ xi :=
    ((((((((hasDerivAt_id' _).const_mul b).const_add ny0).mul_const th).div_const (vol * q)).log (by positivity)).const_mul b).fun_sub (((((((hasDerivAt_id' _).const_mul a).const_sub n0).mul_const th).div_const (vol * q)).log (by positivity)).const_mul a)).const_mul th
  rw [hder.deriv]
  field_simp
  ring

/-- For a constant reaction heat capacity, the term −ΔG°/(bRT) of ln(p_Y*/p°) has the temperature derivative ΔH°/(bRT²). Here ΔH° = Hs + Cs·(x − x0) is the standard reaction enthalpy at the temperature T = x. -/
theorem log_pressure_bound_term_deriv_temperature (b x Hs Ss Cs x0 Rs : ℝ) (hb : 0 < b) (hx : 0 < x) (hx0 : 0 < x0) (hRs : 0 < Rs) :
    deriv (fun x ↦ (-(Hs + Cs * (x - x0) - x * (Ss + Cs * log (x / x0)))) / (b * Rs * x)) x = (Hs + Cs * (x - x0)) / (b * Rs * x ^ 2) := by
  have hder : HasDerivAt (fun x ↦ (-(Hs + Cs * (x - x0) - x * (Ss + Cs * log (x / x0)))) / (b * Rs * x)) _ x :=
    (((((hasDerivAt_id' _).sub_const x0).const_mul Cs).const_add Hs).fun_sub ((hasDerivAt_id' _).fun_mul (((((hasDerivAt_id' _).div_const x0).log (by positivity)).const_mul Cs).const_add Ss))).fun_neg.fun_div ((hasDerivAt_id' _).const_mul (b * Rs)) (by positivity)
  rw [hder.deriv]
  field_simp
  ring

end ThermodynamicsOfAnEtchReactionDerivatives
